import Mathlib

/-!
# Lamp heating of a wafer: temperature ramp and Arrhenius exponent

A wafer of uniform temperature T, thickness L and constant heat capacity c per volume absorbs a constant lamp flux q. It loses heat only to a chuck at temperature Tb, through a constant heat-transfer coefficient h, and starts at Tb. Here tt is the time since the lamp was switched on, ts = cL/h the thermal time constant, and Dl = q/h the swing from Tb to the plateau temperature T₂ = Tb + Dl.

A surface layer desorbs at the first-order rate r(T) = ν exp(−E/kT), with activation energy E, constant prefactor ν and Boltzmann's constant k. With bb = E/(kT₂) and x = (E/k)(1/T − 1/T₂), the rate relative to its plateau value is exp(−x). The variable x replaces time in the integral for the desorption time lost to the ramp. The quantities tt, ts, Tb, Dl, x and bb are taken positive.
-/

open Real

namespace LampHeatingOfAWaferTemperature

/-- The temperature ramp T = Tb + Dl − Dl·exp(−tt/ts) satisfies the heat balance ts·dT/d(tt) = Dl − (T − Tb). -/
theorem exponential_ramp_satisfies_heat_balance (tt ts Tb Dl : ℝ) (htt : 0 < tt) (hts : 0 < ts) (hTb : 0 < Tb) (hDl : 0 < Dl) :
    ts * deriv (fun tt ↦ Tb + Dl - Dl * exp ((-tt) / ts)) tt = Dl - (Tb + Dl - Dl * exp ((-tt) / ts) - Tb) := by
  have hder : HasDerivAt (fun tt ↦ Tb + Dl - Dl * exp ((-tt) / ts)) _ tt :=
    (((hasDerivAt_id' _).fun_neg.div_const ts).exp.const_mul Dl).const_sub (Tb + Dl)
  rw [hder.deriv]
  field_simp
  ring

/-- Inserting the temperature ratio T/T₂ = bb/(bb + x) into the Arrhenius exponent bb/(T/T₂) − bb gives back x. -/
theorem temperature_ratio_recovers_arrhenius_exponent (x bb : ℝ) (hx : 0 < x) (hbb : 0 < bb) :
    bb / (bb / (bb + x)) - bb = x := by
  field_simp
  ring

/-- The logarithm of x/(bb + x), which is the relative gap (T₂ − T)/T₂ to the plateau, has derivative 1/x − 1/(bb + x) with respect to x. -/
theorem log_derivative_of_relative_gap_to_plateau (x bb : ℝ) (hx : 0 < x) (hbb : 0 < bb) :
    deriv (fun x ↦ log (x / (bb + x))) x = 1 / x - 1 / (bb + x) := by
  have hder : HasDerivAt (fun x ↦ log (x / (bb + x))) _ x :=
    ((hasDerivAt_id' _).fun_div ((hasDerivAt_id' _).const_add bb) (by positivity)).log (by positivity)
  rw [hder.deriv]
  field_simp

end LampHeatingOfAWaferTemperature
